import Mathlib

/-!
# Phase sharpness and ground-state probability of a trapped Be⁺ ion

A Be⁺ ion moves in one undamped harmonic mode. A static field displaces the well and is suddenly switched off. An ion prepared in the displaced ground state is left in a coherent state of amplitude α > 0, with Poisson weights pₙ of mean α². Its phase sharpness is R = |⟨E⟩| = α Σ pₙ/√(n+1), where E = Σ |n⟩⟨n+1|. In dR/dα, pₙ has the coefficient 2(√(n+1) − √n) − 1/√(n+1). In the first theorem, y is the occupation number n, taken as a positive real.

An ion prepared thermally in the displaced well has ground-state probability p₀ = exp(−y/(1+w))/(1+w) in the undisplaced well. Here, and in the second theorem, y = α² and w is the mean thermal occupation of the displaced well. These expressions for the coefficient and for p₀ are taken as given.
-/

open Real

namespace PhaseSharpnessAndGroundStateProbability

/-- For occupation number y > 0, the coefficient 2(√(y+1) − √y) − 1/√(y+1) of the Poisson weight in dR/dα equals (√(y+1) − √y)²/√(y+1). -/
theorem sharpness_derivative_coefficient_eq_square_div_sqrt (y : ℝ) (hy : 0 < y) :
    2 * (√(y + 1) - √y) - 1 / √(y + 1) = (√(y + 1) - √y) ^ 2 / √(y + 1) := by
  grind

/-- For y = α² > 0, the derivative of the ground-state probability exp(−y/(1+w))/(1+w) with respect to the mean thermal occupation w, at w = 0, equals (y − 1)·exp(−y). -/
theorem ground_state_probability_deriv_at_zero_thermal_occupation (y : ℝ) (hy : 0 < y) :
    deriv (fun w ↦ exp ((-y) / (1 + w)) / (1 + w)) 0 = (y - 1) * exp (-y) := by
  have hder : HasDerivAt (fun w ↦ exp ((-y) / (1 + w)) / (1 + w)) _ 0 :=
    ((hasDerivAt_const _ (-y)).fun_div ((hasDerivAt_id' _).const_add 1) (by positivity)).exp.fun_div ((hasDerivAt_id' _).const_add 1) (by positivity)
  rw [hder.deriv]
  ring

end PhaseSharpnessAndGroundStateProbability
